import Mathlib

/-!
# Occupation feedback and linear mixing for a half-filled DFT+U level

One spin-orbital with occupation nn has the Dudarev Hubbard energy u·nn·(1 − nn)/2, where u > 0 is the effective U. Energies are measured from a fixed Fermi level. The bare level sits there, so the Hubbard potential places it at u·(1/2 − nn). A level at energy y has occupation 1/(1 + exp(y/th)) if isolated, with th = k_BT, or 1/2 − arctan(y/g)/π if Lorentzian with half-width at half maximum g at zero temperature. The residual is the input occupation nn minus the resulting output occupation. Linear mixing with parameter α multiplies a small error by 1 − αε, where ε is an eigenvalue of the residual's Jacobian. For several degenerate half-filled orbitals with a charging term, ec is the eigenvalue of the charge mode and ea that of the traceless modes, which move occupation between orbitals.
-/

open Real

namespace OccupationFeedbackAndLinearMixingFor

/-- For positive occupation, the derivative of the Hubbard energy with respect to the occupation is the Hubbard potential u·(1/2 − nn). -/
theorem hubbard_potential_eq_deriv_hubbard_energy (u nn : ℝ) (hu : 0 < u) (hnn : 0 < nn) :
    deriv (fun nn ↦ u * nn * (1 - nn) / 2) nn = u * (1 / 2 - nn) := by
  have hder : HasDerivAt (fun nn ↦ u * nn * (1 - nn) / 2) _ nn :=
    (((hasDerivAt_id' _).const_mul u).fun_mul ((hasDerivAt_id' _).const_sub 1)).div_const 2
  rw [hder.deriv]
  ring

/-- For a Lorentzian level at y > 0 and zero temperature, minus the derivative of the occupation with respect to the level position is (g/π)/(y² + g²). -/
theorem neg_deriv_lorentzian_occupation_eq_lorentzian (g y : ℝ) (hg : 0 < g) (hy : 0 < y) :
    -deriv (fun y ↦ 1 / 2 - arctan (y / g) / π) y = g / π / (y ^ 2 + g ^ 2) := by
  have hder : HasDerivAt (fun y ↦ 1 / 2 - arctan (y / g) / π) _ y :=
    (((hasDerivAt_id' _).div_const g).arctan.div_const π).const_sub (1 / 2)
  rw [hder.deriv]
  field_simp
  ring

/-- For an isolated level at thermal energy th, the derivative of the residual with respect to the input occupation at nn = 1/2 is 1 − u/(4·th). -/
theorem isolated_level_residual_slope_at_half_filling (u th : ℝ) (hu : 0 < u) (hth : 0 < th) :
    deriv (fun nn ↦ nn - 1 / (1 + exp (u * (1 / 2 - nn) / th))) (1 / 2) = 1 - u / (4 * th) := by
  have hder : HasDerivAt (fun nn ↦ nn - 1 / (1 + exp (u * (1 / 2 - nn) / th))) _ (1 / 2) :=
    (hasDerivAt_id' _).fun_sub ((hasDerivAt_const _ 1).fun_div (((((hasDerivAt_id' _).const_sub (1 / 2)).const_mul u).div_const th).exp.const_add 1) (by positivity))
  rw [hder.deriv]
  simp
  ring

/-- For a Lorentzian level at zero temperature, the derivative of the residual with respect to the input occupation at nn = 1/2 is 1 − u/(π·g). -/
theorem lorentzian_level_residual_slope_at_half_filling (u g : ℝ) (hu : 0 < u) (hg : 0 < g) :
    deriv (fun nn ↦ nn - (1 / 2 - arctan (u * (1 / 2 - nn) / g) / π)) (1 / 2) = 1 - u / (π * g) := by
  have hder : HasDerivAt (fun nn ↦ nn - (1 / 2 - arctan (u * (1 / 2 - nn) / g) / π)) _ (1 / 2) :=
    (hasDerivAt_id' _).fun_sub ((((((hasDerivAt_id' _).const_sub (1 / 2)).const_mul u).div_const g).arctan.div_const π).const_sub (1 / 2))
  rw [hder.deriv]
  ring

/-- For positive eigenvalues ea and ec and the mixing parameter α = 2/(ea + ec), the error multiplier 1 − α·ea of the traceless modes equals (ec − ea)/(ec + ea). -/
theorem traceless_mode_mixing_multiplier (ea ec : ℝ) (hea : 0 < ea) (hec : 0 < ec) :
    1 - 2 * ea / (ea + ec) = (ec - ea) / (ec + ea) := by
  field_simp
  ring

/-- For positive eigenvalues ea and ec and the mixing parameter α = 2/(ea + ec), the error multiplier 1 − α·ec of the charge mode equals −(ec − ea)/(ec + ea). -/
theorem charge_mode_mixing_multiplier (ea ec : ℝ) (hea : 0 < ea) (hec : 0 < ec) :
    1 - 2 * ec / (ea + ec) = (-(ec - ea)) / (ec + ea) := by
  field_simp
  ring

end OccupationFeedbackAndLinearMixingFor
